import Mathlib

/-!
# Dopant implantation into a receding surface

A dopant is implanted with flux Fs (atoms coming to rest per area and time) into an initially dopant-free solid whose surface recedes at speed vs by sputtering and etching. Atoms stop with a fixed depth density g(x), do not diffuse, and are removed when the surface reaches them. The concentration C at time t and depth x below the current surface obeys ∂C/∂t − vs·∂C/∂x = Fs·g(x). Ls is the length in the exponential factor of g.

For g(x) = exp(−x/Ls)/Ls, th = vs·t/Ls is the reduced recess, η(th) = (1 − exp(−th))/th is the retained fraction of the delivered dose, and s(th) = th/(exp(th) − 1) is the logarithmic sensitivity of the retained dose to time. In pulsed operation with this density, aa and bb are the thicknesses removed during one pulse and one flux-free pause, respectively, each divided by Ls.
-/

open Real

namespace DopantImplantationIntoARecedingSurface

/-- With G(x) = (1 + x/Ls)·exp(−x/Ls), the concentration C = (Fs/vs)·[G(x) − G(x + vs·t)] satisfies the transport equation for the stopping density g(x) = x·exp(−x/Ls)/Ls², at positive depth and time. -/
theorem gamma_stopping_profile_solves_transport_equation (x t vs Ls Fs : ℝ) (hx : 0 < x) (ht : 0 < t) (hvs : 0 < vs) (hLs : 0 < Ls) (hFs : 0 < Fs) :
    deriv (fun t ↦ Fs / vs * ((1 + x / Ls) * exp ((-x) / Ls) - (1 + (x + vs * t) / Ls) * exp ((-(x + vs * t)) / Ls))) t - vs * deriv (fun x ↦ Fs / vs * ((1 + x / Ls) * exp ((-x) / Ls) - (1 + (x + vs * t) / Ls) * exp ((-(x + vs * t)) / Ls))) x = Fs * x * exp ((-x) / Ls) / Ls ^ 2 := by
  have hder1 : HasDerivAt (fun t ↦ Fs / vs * ((1 + x / Ls) * exp ((-x) / Ls) - (1 + (x + vs * t) / Ls) * exp ((-(x + vs * t)) / Ls))) _ t :=
    (((((((hasDerivAt_id' _).const_mul vs).const_add x).div_const Ls).const_add 1).fun_mul ((((hasDerivAt_id' _).const_mul vs).const_add x).fun_neg.div_const Ls).exp).const_sub ((1 + x / Ls) * exp ((-x) / Ls))).const_mul (Fs / vs)
  have hder2 : HasDerivAt (fun x ↦ Fs / vs * ((1 + x / Ls) * exp ((-x) / Ls) - (1 + (x + vs * t) / Ls) * exp ((-(x + vs * t)) / Ls))) _ x :=
    (((((hasDerivAt_id' _).div_const Ls).const_add 1).fun_mul ((hasDerivAt_id' _).fun_neg.div_const Ls).exp).fun_sub (((((hasDerivAt_id' _).add_const (vs * t)).div_const Ls).const_add 1).fun_mul (((hasDerivAt_id' _).add_const (vs * t)).fun_neg.div_const Ls).exp)).const_mul (Fs / vs)
  rw [hder1.deriv, hder2.deriv]
  field_simp
  ring

/-- The concentration C = (Fs/vs)·(1 − exp(−vs·t/Ls))·exp(−x/Ls) satisfies the transport equation for the stopping density g(x) = exp(−x/Ls)/Ls, at positive depth and time. -/
theorem exponential_stopping_profile_solves_transport_equation (x t vs Ls Fs : ℝ) (hx : 0 < x) (ht : 0 < t) (hvs : 0 < vs) (hLs : 0 < Ls) (hFs : 0 < Fs) :
    deriv (fun t ↦ Fs / vs * (1 - exp ((-vs) * t / Ls)) * exp ((-x) / Ls)) t - vs * deriv (fun x ↦ Fs / vs * (1 - exp ((-vs) * t / Ls)) * exp ((-x) / Ls)) x = Fs * exp ((-x) / Ls) / Ls := by
  have hder1 : HasDerivAt (fun t ↦ Fs / vs * (1 - exp ((-vs) * t / Ls)) * exp ((-x) / Ls)) _ t :=
    (((((hasDerivAt_id' _).const_mul (-vs)).div_const Ls).exp.const_sub 1).const_mul (Fs / vs)).mul_const (exp ((-x) / Ls))
  have hder2 : HasDerivAt (fun x ↦ Fs / vs * (1 - exp ((-vs) * t / Ls)) * exp ((-x) / Ls)) _ x :=
    ((hasDerivAt_id' _).fun_neg.div_const Ls).exp.const_mul (Fs / vs * (1 - exp ((-vs) * t / Ls)))
  rw [hder1.deriv, hder2.deriv]
  field_simp
  ring

/-- For a positive reduced recess th, the time sensitivity s(th) equals exp(−th) divided by the retained fraction η(th). -/
theorem time_sensitivity_eq_exp_neg_div_retained_fraction (th : ℝ) (hth : 0 < th) (hne : exp th - 1 ≠ 0) (hne1 : (1 - exp (-th)) / th ≠ 0) :
    th / (exp th - 1) = exp (-th) / ((1 - exp (-th)) / th) := by
  simp only [Real.exp_add, Real.exp_sub, Real.exp_neg]
  field_simp

/-- The expression [(exp(aa) − 1)/(exp(aa + bb) − 1)]/[aa/(aa + bb)], which is the end-of-period saturation dose under pulsing divided by the saturation dose at the averaged flux and speed, equals exp(−bb)·η(aa)/η(aa + bb). -/
theorem pulsed_to_averaged_dose_ratio_via_retained_fractions (aa bb : ℝ) (haa : 0 < aa) (hbb : 0 < bb) (hne : exp (aa + bb) - 1 ≠ 0)
    (hne1 : (1 - exp ((-aa) - bb)) / (aa + bb) ≠ 0) :
    (exp aa - 1) / (exp (aa + bb) - 1) / (aa / (aa + bb)) = exp (-bb) * ((1 - exp (-aa)) / aa) / ((1 - exp ((-aa) - bb)) / (aa + bb)) := by
  simp only [Real.exp_add, Real.exp_sub, Real.exp_neg]
  field_simp

end DopantImplantationIntoARecedingSurface
